import Mathlib

/-!
# Closure of a trench in an inhibitor gradient

A trench with initially vertical, parallel walls a distance ww apart is filled by electroless deposition. An inhibitor adsorbs in equilibrium on equivalent, non-interacting sites, with adsorption constant ka, desorption constant kd, covered fraction th and KK = ka/kd. Covered sites do not grow; an inhibitor-free surface grows at rate vv. The inhibitor profile is frozen, and the walls stay so nearly vertical that their horizontal growth rate equals the normal one. Each height closes when both deposits have grown to ww/2.

In the adsorption theorems, cc is the inhibitor concentration at the surface. In the slope and speed theorems, the concentration at height zz above the floor is cc + gg·zz², so cc is its floor value and gg the coefficient of zz²; cp is the concentration at zz. In the gap theorem, cc is the concentration at the height considered and cd that at the closure point.
-/

open Real

namespace ClosureOfATrenchInAn

/-- The covered fraction ka·cc/(kd + ka·cc) makes the adsorption rate equal to the desorption rate. -/
theorem coverage_satisfies_adsorption_balance (cc ka kd th : ℝ) (hcc : 0 < cc) (hka : 0 < ka) (hkd : 0 < kd)
    (eth : th = ka * cc / (kd + ka * cc)) :
    ka * cc * (1 - th) = kd * th := by
  subst eth
  field_simp
  ring

/-- With this covered fraction, the inhibitor-free growth rate times the fraction of free sites equals vv/(1 + (ka/kd)·cc). -/
theorem growth_rate_from_free_site_fraction (vv cc ka kd th : ℝ) (hvv : 0 < vv) (hcc : 0 < cc) (hka : 0 < ka) (hkd : 0 < kd)
    (eth : th = ka * cc / (kd + ka * cc)) :
    vv * (1 - th) = vv / (1 + ka / kd * cc) := by
  subst eth
  field_simp
  ring

/-- For the quadratic inhibitor profile, the decrease of the growth rate per unit height, multiplied by the closure time, equals ww·KK·(2·gg·zz)/(2·(1 + KK·cp)). This is the magnitude of the wall's slope from the vertical at closure. -/
theorem wall_slope_at_closure_quadratic_profile (zz ww vv KK cc gg cp : ℝ) (hzz : 0 < zz) (hww : 0 < ww) (hvv : 0 < vv) (hKK : 0 < KK)
    (hcc : 0 < cc) (hgg : 0 < gg) (ecp : cp = cc + gg * zz ^ 2) :
    (-deriv (fun zz ↦ vv / (1 + KK * (cc + gg * zz ^ 2))) zz) * ww * (1 + KK * cp) / (2 * vv) = ww * KK * 2 * gg * zz / (2 * (1 + KK * cp)) := by
  subst ecp
  have hder : HasDerivAt (fun zz ↦ vv / (1 + KK * (cc + gg * zz ^ 2))) _ zz :=
    (hasDerivAt_const _ vv).fun_div ((((((hasDerivAt_id' _).fun_pow 2).const_mul gg).const_add cc).const_mul KK).const_add 1) (by positivity)
  rw [hder.deriv]
  field_simp
  ring

/-- For the quadratic inhibitor profile, the reciprocal of the derivative of the closure time with respect to height, which is the upward speed of the closure point, equals 2·vv/(ww·KK·2·gg·zz). -/
theorem closure_point_speed_quadratic_profile (zz ww vv KK cc gg : ℝ) (hzz : 0 < zz) (hww : 0 < ww) (hvv : 0 < vv) (hKK : 0 < KK)
    (hcc : 0 < cc) (hgg : 0 < gg)
    (hne : deriv (fun zz ↦ ww * (1 + KK * (cc + gg * zz ^ 2)) / (2 * vv)) zz ≠ 0) :
    1 / deriv (fun zz ↦ ww * (1 + KK * (cc + gg * zz ^ 2)) / (2 * vv)) zz = 2 * vv / (ww * KK * 2 * gg * zz) := by
  have hder : HasDerivAt (fun zz ↦ ww * (1 + KK * (cc + gg * zz ^ 2)) / (2 * vv)) _ zz :=
    (((((((hasDerivAt_id' _).fun_pow 2).const_mul gg).const_add cc).const_mul KK).const_add 1).const_mul ww).div_const (2 * vv)
  rw [hder.deriv]
  field_simp
  ring

/-- At the time when the walls meet at a height with concentration cd, the initial width minus the growth of both walls at a height with concentration cc equals ww·KK·(cc − cd)/(1 + KK·cc). -/
theorem remaining_gap_from_concentration_difference (ww vv KK cc cd : ℝ) (hww : 0 < ww) (hvv : 0 < vv) (hKK : 0 < KK) (hcc : 0 < cc)
    (hcd : 0 < cd) :
    ww - 2 * (vv / (1 + KK * cc)) * ww * (1 + KK * cd) / (2 * vv) = ww * KK * (cc - cd) / (1 + KK * cc) := by
  field_simp
  ring

end ClosureOfATrenchInAn
